import Mathlib

/-!
# Compression of a perforated polishing pad: dependence on geometry and Young's modulus

A pad of thickness hs lies on a rigid platen under nominal pressure Ps (force per total area). Blind holes of depth ds leave a fraction fs of its face as lands. The pad is isotropic and linearly elastic, with Young's modulus Es and Poisson's ratio ns. The holes carry no load, the lands have no lateral stress, the base below has no lateral strain, and stress is uniform within each layer.

The theorems take as given the resulting mean compression, dels = Ps·[ds/(fs·Es) + (hs − ds)/Ms], where Ms = Es·(1 − ns)/((1 + ns)(1 − 2·ns)) is the confined modulus of the base. The ratio Es/Ms is gs = 1 − 2·ns²/(1 − ns), and ts is a thickness worn off the face. Each derivative holds the others among Ps, hs, ds, fs, Es and ns fixed.
-/

open Real

namespace CompressionOfAPerforatedPolishingPad

/-- The derivative of the mean compression with respect to the land fraction fs is −Ps·ds/(fs²·Es). -/
theorem compression_deriv_land_fraction (Es Ps hs ds ns fs : ℝ) (hEs : 0 < Es) (hPs : 0 < Ps) (hhs : 0 < hs) (hds : 0 < ds)
    (hns : 0 < ns) (hfs : 0 < fs) (hne : Es * (1 - ns) / ((1 + ns) * (1 - 2 * ns)) ≠ 0)
    (hne1 : (1 + ns) * (1 - 2 * ns) ≠ 0) :
    deriv (fun fs ↦ Ps * (ds / (fs * Es) + (hs - ds) / (Es * (1 - ns) / ((1 + ns) * (1 - 2 * ns))))) fs = (-Ps) * ds / (fs ^ 2 * Es) := by
  have hder : HasDerivAt (fun fs ↦ Ps * (ds / (fs * Es) + (hs - ds) / (Es * (1 - ns) / ((1 + ns) * (1 - 2 * ns))))) _ fs :=
    (((hasDerivAt_const _ ds).fun_div ((hasDerivAt_id' _).mul_const Es) (by positivity)).add_const ((hs - ds) / (Es * (1 - ns) / ((1 + ns) * (1 - 2 * ns))))).const_mul Ps
  rw [hder.deriv]
  field_simp
  ring

/-- At fixed pad thickness, the derivative of the mean compression with respect to the hole depth ds is Ps·(1 − fs·gs)/(fs·Es). -/
theorem compression_deriv_hole_depth (Es Ps hs ds ns fs gs : ℝ) (hEs : 0 < Es) (hPs : 0 < Ps) (hhs : 0 < hs) (hds : 0 < ds)
    (hns : 0 < ns) (hfs : 0 < fs) (hne : 1 - ns ≠ 0)
    (hne1 : Es * (1 - ns) / ((1 + ns) * (1 - 2 * ns)) ≠ 0)
    (hne2 : (1 + ns) * (1 - 2 * ns) ≠ 0) (egs : gs = 1 - 2 * ns ^ 2 / (1 - ns)) :
    deriv (fun ds ↦ Ps * (ds / (fs * Es) + (hs - ds) / (Es * (1 - ns) / ((1 + ns) * (1 - 2 * ns))))) ds = Ps * (1 - fs * gs) / (fs * Es) := by
  subst egs
  have hder : HasDerivAt (fun ds ↦ Ps * (ds / (fs * Es) + (hs - ds) / (Es * (1 - ns) / ((1 + ns) * (1 - 2 * ns))))) _ ds :=
    (((hasDerivAt_id' _).div_const (fs * Es)).fun_add (((hasDerivAt_id' _).const_sub hs).div_const (Es * (1 - ns) / ((1 + ns) * (1 - 2 * ns))))).const_mul Ps
  rw [hder.deriv]
  field_simp
  ring

/-- When wear reduces both hole depth and pad thickness by ts, the change in mean compression, written as −ts times the sum of its derivatives with respect to ds and hs, equals −Ps·ts/(fs·Es). -/
theorem compression_change_under_wear (Es Ps hs ds ts ns fs : ℝ) (hEs : 0 < Es) (hPs : 0 < Ps) (hhs : 0 < hs) (hds : 0 < ds)
    (hts : 0 < ts) (hns : 0 < ns) (hfs : 0 < fs)
    (hne : Es * (1 - ns) / ((1 + ns) * (1 - 2 * ns)) ≠ 0)
    (hne1 : (1 + ns) * (1 - 2 * ns) ≠ 0) :
    (-ts) * (deriv (fun ds ↦ Ps * (ds / (fs * Es) + (hs - ds) / (Es * (1 - ns) / ((1 + ns) * (1 - 2 * ns))))) ds + deriv (fun hs ↦ Ps * (ds / (fs * Es) + (hs - ds) / (Es * (1 - ns) / ((1 + ns) * (1 - 2 * ns))))) hs) = (-Ps) * ts / (fs * Es) := by
  have hder1 : HasDerivAt (fun ds ↦ Ps * (ds / (fs * Es) + (hs - ds) / (Es * (1 - ns) / ((1 + ns) * (1 - 2 * ns))))) _ ds :=
    (((hasDerivAt_id' _).div_const (fs * Es)).fun_add (((hasDerivAt_id' _).const_sub hs).div_const (Es * (1 - ns) / ((1 + ns) * (1 - 2 * ns))))).const_mul Ps
  have hder2 : HasDerivAt (fun hs ↦ Ps * (ds / (fs * Es) + (hs - ds) / (Es * (1 - ns) / ((1 + ns) * (1 - 2 * ns))))) _ hs :=
    ((((hasDerivAt_id' _).sub_const ds).div_const (Es * (1 - ns) / ((1 + ns) * (1 - 2 * ns)))).const_add (ds / (fs * Es))).const_mul Ps
  rw [hder1.deriv, hder2.deriv]
  ring

/-- At fixed Poisson's ratio, Young's modulus Es times the derivative of the mean compression with respect to Es equals minus the mean compression. -/
theorem youngs_modulus_mul_deriv_eq_neg_compression (Es Ps hs ds ns fs Ms dels : ℝ) (hEs : 0 < Es) (hPs : 0 < Ps) (hhs : 0 < hs)
    (hds : 0 < ds) (hns : 0 < ns) (hfs : 0 < fs) (hne : (1 + ns) * (1 - 2 * ns) ≠ 0)
    (hne1 : Ms ≠ 0) (hne2 : Es * (1 - ns) / ((1 + ns) * (1 - 2 * ns)) ≠ 0)
    (eMs : Ms = Es * (1 - ns) / ((1 + ns) * (1 - 2 * ns)))
    (edels : dels = Ps * (ds / (fs * Es) + (hs - ds) / Ms)) :
    Es * deriv (fun Es ↦ Ps * (ds / (fs * Es) + (hs - ds) / (Es * (1 - ns) / ((1 + ns) * (1 - 2 * ns))))) Es = -dels := by
  subst edels eMs
  have hder : HasDerivAt (fun Es ↦ Ps * (ds / (fs * Es) + (hs - ds) / (Es * (1 - ns) / ((1 + ns) * (1 - 2 * ns))))) _ Es :=
    (((hasDerivAt_const _ ds).fun_div ((hasDerivAt_id' _).const_mul fs) (by positivity)).fun_add ((hasDerivAt_const _ (hs - ds)).fun_div (((hasDerivAt_id' _).mul_const (1 - ns)).div_const ((1 + ns) * (1 - 2 * ns))) hne2)).const_mul Ps
  rw [hder.deriv]
  field_simp
  ring

end CompressionOfAPerforatedPolishingPad
